import Mathlib

/-!
# Write-back time of a DRAM cell with a boosted access transistor

An n-channel access transistor charges the storage capacitance Cs of a DRAM cell from a bitline at constant voltage VB, with the wordline at constant voltage VPP. Leakage and series resistance are neglected. The current is quasi-static drift with constant mobility μ. At channel potential u, the magnitude of the inversion charge per area is Cox(VPP − VT0 − n·u), with constant Cox, VT0 and n; it vanishes at u = Vm. For channel width W and length L, β = μ·Cox·W/L.

The deficit is the bitline voltage minus the storage-node voltage. Its initial value is x0, and x is the value reached at the write-back time t. The margin is a = Vm − VB > 0. In the second theorem, s = t/τ is the time in units of τ = Cs/(n·β·a), and X is the deficit at s.
-/

open Real

namespace WriteBackTimeOfADram

/-- The closed-form write-back time, multiplied by n·β/Cs, has the derivative −2/(x(x + 2a)) with respect to the deficit x. -/
theorem deriv_scaled_write_time_wrt_deficit (x x0 a : ℝ) (hx : 0 < x) (hx0 : 0 < x0) (ha : 0 < a) :
    deriv (fun x ↦ log (x0 * (x + 2 * a) / (x * (x0 + 2 * a))) / a) x = (-2) / (x * (x + 2 * a)) := by
  have hder : HasDerivAt (fun x ↦ log (x0 * (x + 2 * a) / (x * (x0 + 2 * a))) / a) _ x :=
    (((((hasDerivAt_id' _).add_const (2 * a)).const_mul x0).fun_div ((hasDerivAt_id' _).mul_const (x0 + 2 * a)) (by positivity)).log (by positivity)).div_const a
  rw [hder.deriv]
  field_simp
  ring

/-- The closed-form deficit 2a·x0/((x0 + 2a)·exp(s) − x0) satisfies the charging equation dX/ds = −X(X + 2a)/(2a). -/
theorem deficit_satisfies_charging_equation (x0 a s X : ℝ) (hx0 : 0 < x0) (ha : 0 < a) (hs : 0 < s)
    (hne : (x0 + 2 * a) * exp s - x0 ≠ 0) (eX : X = 2 * a * x0 / ((x0 + 2 * a) * exp s - x0)) :
    deriv (fun s ↦ 2 * a * x0 / ((x0 + 2 * a) * exp s - x0)) s = (-X) * (X + 2 * a) / (2 * a) := by
  subst eX
  have hder : HasDerivAt (fun s ↦ 2 * a * x0 / ((x0 + 2 * a) * exp s - x0)) _ s :=
    (hasDerivAt_const _ (2 * a * x0)).fun_div (((hasDerivAt_id' _).exp.const_mul (x0 + 2 * a)).sub_const x0) hne
  rw [hder.deriv]
  field_simp
  ring

end WriteBackTimeOfADram
